import Mathlib

/-!
# Strain energy and magnetostriction of an isotropic magnetic film

A magnetic film is elastically isotropic and linear, and its magnetoelastic energy is linear in strain. Energies are per volume.

The elastic energy has the Lamé constant lam and the shear modulus mu. The in-plane normal strains are p + q along x and p − q along y, so p is their mean and q half their difference. The normal strain along z, perpendicular to the film, is ezz, and s is the tensor shear strain in the plane (half the engineering shear). The shear strains xz and yz are zero.

For a free piece of the film, e0 is the traceless part of the strain along the magnetisation, with principal values e0, −e0/2, −e0/2. Gf is the shear modulus of the film, and B is the magnetoelastic coupling constant, which contributes the energy B·e0.
-/

open Real

namespace StrainEnergyAndMagnetostrictionOfAn

/-- The elastic energy density is the sum of a part that contains only p and ezz, the term 2·mu·q² and the term 2·mu·s². The half-difference q of the in-plane normal strains therefore does not mix with any other strain. -/
theorem elastic_energy_splits_into_mean_difference_and_shear (lam mu p q s ezz : ℝ) :
    lam / 2 * (p + q + (p - q) + ezz) ^ 2 + mu * ((p + q) ^ 2 + (p - q) ^ 2 + ezz ^ 2 + 2 * s ^ 2) = lam / 2 * (2 * p + ezz) ^ 2 + mu * (2 * p ^ 2 + ezz ^ 2) + 2 * mu * q ^ 2 + 2 * mu * s ^ 2 := by
  ring

/-- For a positive shear modulus Gf, the derivative of the energy density 3·Gf·e0²/2 + B·e0 with respect to the strain e0 is zero at e0 = −B/(3·Gf). -/
theorem energy_stationary_at_magnetostrictive_strain (Gf B : ℝ) (hGf : 0 < Gf) :
    deriv (fun e0 ↦ 3 * Gf * e0 ^ 2 / 2 + B * e0) ((-B) / (3 * Gf)) = 0 := by
  have hder : HasDerivAt (fun e0 ↦ 3 * Gf * e0 ^ 2 / 2 + B * e0) _ ((-B) / (3 * Gf)) :=
    ((((hasDerivAt_id' _).fun_pow 2).const_mul (3 * Gf)).div_const 2).fun_add ((hasDerivAt_id' _).const_mul B)
  rw [hder.deriv]
  grind

end StrainEnergyAndMagnetostrictionOfAn
